import Mathlib

/-!
# Capacitance of a membrane closed onto a dielectric film with a rough interface

A metal membrane rests on a dielectric film of thickness t and relative permittivity εᵣ, leaving a vacuum gap g whose values are uniformly distributed between 0 and h. The membrane and the lower electrode are equipotentials, the field is normal to the film, and edge fields are neglected.

In the theorems, x = g/h is the scaled local gap and v = εᵣh/t is the scaled full gap range; both are taken positive. The local capacitance per area, relative to its value at perfect contact, is 1/(1 + vx). Its average over the electrode is ln(1 + v)/v. Mistaking the rms roughness h/√12 for the full range h gives a wrong capacitance, whose ratio to the correct one is √12·ln(1 + v/√12)/ln(1 + v). Derivatives are taken with respect to v, and log is the natural logarithm.
-/

open Real

namespace CapacitanceOfAMembraneClosedOnto

/-- The chord 1 − vx/(1 + v), which joins the values of the relative local capacitance at x = 0 and x = 1, minus the relative local capacitance 1/(1 + vx) equals v²x(1 − x)/((1 + v)(1 + vx)). -/
theorem chord_minus_local_capacitance (x v : ℝ) (hx : 0 < x) (hv : 0 < v) :
    1 - v * x / (1 + v) - 1 / (1 + v * x) = v ^ 2 * x * (1 - x) / ((1 + v) * (1 + v * x)) := by
  field_simp
  ring

/-- The relative local capacitance 1/(1 + vx) minus its tangent at the mean gap x = 1/2 equals v²(x − 1/2)²/((1 + v/2)²(1 + vx)). -/
theorem local_capacitance_minus_tangent_at_mean_gap (x v : ℝ) (hx : 0 < x) (hv : 0 < v) :
    1 / (1 + v * x) - 1 / (1 + v / 2) + v * (x - 1 / 2) / (1 + v / 2) ^ 2 = v ^ 2 * (x - 1 / 2) ^ 2 / ((1 + v / 2) ^ 2 * (1 + v * x)) := by
  field_simp
  ring

/-- The ratio of the wrong to the correct capacitance has numerator √12·ln(1 + v/√12) and denominator ln(1 + v). The derivative of the numerator divided by the derivative of the denominator, assumed nonzero, equals √12(1 + v)/(√12 + v). -/
theorem derivative_quotient_for_wrong_to_correct_capacitance_ratio (v : ℝ) (hv : 0 < v) (hne : deriv (fun v ↦ log (1 + v)) v ≠ 0) :
    deriv (fun v ↦ √12 * log (1 + v / √12)) v / deriv (fun v ↦ log (1 + v)) v = √12 * (1 + v) / (√12 + v) := by
  have hder1 : HasDerivAt (fun v ↦ √12 * log (1 + v / √12)) _ v :=
    ((((hasDerivAt_id' _).div_const (√12)).const_add 1).log (by positivity)).const_mul (√12)
  have hder2 : HasDerivAt (fun v ↦ log (1 + v)) _ v :=
    ((hasDerivAt_id' _).const_add 1).log (by positivity)
  rw [hder1.deriv, hder2.deriv]
  field_simp

end CapacitanceOfAMembraneClosedOnto
